import Mathlib

/-!
# Richardson's equations for two pairs on two levels

In the reduced BCS Hamiltonian, electron pairs move between levels with a constant amplitude −g; here g > 0 (attraction). Its product eigenstates are built from pair energies E_α that solve Richardson's equations, Σ_j 1/(z_j − E_α) − Σ_{β≠α} 2/(E_β − E_α) = 1/g, where z_j is twice the single-electron energy of the unblocked level j.

Consider two pairs on two levels with z₁ = −dd and z₂ = dd, so dd > 0 is half the spacing of the bare pair energies. Set rr = √(dd² − g²). The pair energies are T1 = −g − rr and T2 = −g + rr. The product state's amplitude for both levels being filled is 1/((z₂ − T1)(z₁ − T2)) + 1/((z₁ − T1)(z₂ − T2)). All quantities are real and the denominators are assumed nonzero, which restricts the theorems to g < dd.
-/

open Real

namespace RichardsonSEquationsForTwoPairs

/-- At the pair energy T2 = −g + rr, the sum of 1/(z_j − T2) over the two levels equals 1/g − 1/rr. -/
theorem level_sum_at_upper_pair_energy (g dd rr T2 : ℝ) (hg : 0 < g) (hdd : 0 < dd) (hne : (-dd) - T2 ≠ 0) (hne1 : dd - T2 ≠ 0)
    (hne2 : rr ≠ 0) (err : rr = √(dd ^ 2 - g ^ 2)) (eT2 : T2 = (-g) + rr) :
    1 / ((-dd) - T2) + 1 / (dd - T2) = 1 / g - 1 / rr := by
  subst eT2 err
  grind

/-- The pair energies T1 = −g − rr and T2 = −g + rr satisfy Richardson's equation for T2: the level sum at T2 minus 2/(T1 − T2) equals 1/g. -/
theorem upper_pair_energy_satisfies_richardson_equation (g dd rr T1 T2 : ℝ) (hg : 0 < g) (hdd : 0 < dd) (hne : (-dd) - T2 ≠ 0)
    (hne1 : dd - T2 ≠ 0) (hne2 : T1 - T2 ≠ 0) (err : rr = √(dd ^ 2 - g ^ 2))
    (eT1 : T1 = (-g) - rr) (eT2 : T2 = (-g) + rr) :
    1 / ((-dd) - T2) + 1 / (dd - T2) - 2 / (T1 - T2) = 1 / g := by
  subst eT2 eT1 err
  grind

/-- The same pair energies satisfy Richardson's equation for T1: the level sum at T1 minus 2/(T2 − T1) equals 1/g. -/
theorem lower_pair_energy_satisfies_richardson_equation (g dd rr T1 T2 : ℝ) (hg : 0 < g) (hdd : 0 < dd) (hne : (-dd) - T1 ≠ 0)
    (hne1 : dd - T1 ≠ 0) (hne2 : T2 - T1 ≠ 0) (err : rr = √(dd ^ 2 - g ^ 2))
    (eT1 : T1 = (-g) - rr) (eT2 : T2 = (-g) + rr) :
    1 / ((-dd) - T1) + 1 / (dd - T1) - 2 / (T2 - T1) = 1 / g := by
  subst eT2 eT1 err
  grind

/-- The two terms of the amplitude for both levels being filled, written as −1/(2·rr·(rr + dd)) and −1/(2·rr·(rr − dd)), add up to 1/g². -/
theorem amplitude_terms_sum_to_inverse_coupling_squared (g dd rr : ℝ) (hg : 0 < g) (hdd : 0 < dd) (hne : 2 * rr * (rr + dd) ≠ 0)
    (hne1 : 2 * rr * (rr - dd) ≠ 0) (err : rr = √(dd ^ 2 - g ^ 2)) :
    (-1) / (2 * rr * (rr + dd)) - 1 / (2 * rr * (rr - dd)) = 1 / g ^ 2 := by
  subst err
  grind

end RichardsonSEquationsForTwoPairs
